import Mathlib

/-!
# Refractive index in the Faraday effect: local field, Zeeman shift and Cauchy dispersion

Light of angular frequency w travels along a static magnetic field B, and its two circular waves have different refractive indices. Electrons (charge −e, mass m) have the Larmor frequency Om = eB/(2m).

In the oscillator model, N electrons per volume are bound harmonically without damping, have the resonance angular frequency w0 at B = 0, and feel a Lorentz local field. Here p = N·e²/(ε₀·m) and D = w0² − w² + 2·s·w·Om, with s = +1 for a wave turning right-handed about B and s = −1 for the opposite sense.

In the quantum model, spin is left out, and an atom's ground state is coupled by a wave with s = +1 to two excited levels at the energies ħ(w0 + g·Om) and ħ(w0 − g·Om) above it, where g scales the Zeeman splitting.

For Cauchy dispersion without field, the index is a + b/x² at the vacuum wavelength x.
-/

open Real

namespace RefractiveIndexInTheFaradayEffect

/-- The squared refractive index (1 + 2X)/(1 − X) with X = p/(3D), which follows from the Lorentz local field, exceeds 1 by p/(D − p/3). -/
theorem lorentz_local_field_index_sq_sub_one (p D : ℝ) (hp : 0 < p) (hD : 0 < D) (hne : 1 - p / (3 * D) ≠ 0) (hne1 : D - p / 3 ≠ 0) :
    (1 + 2 * p / (3 * D)) / (1 - p / (3 * D)) - 1 = p / (D - p / 3) := by
  grind

/-- The resonant and non-resonant terms of the atom's response to the wave turning right-handed about the field add up to the field-free response taken at the angular frequency w − g·Om. -/
theorem zeeman_response_eq_shifted_field_free_response (Om g w w0 : ℝ) (hOm : 0 < Om) (hg : 0 < g) (hw : 0 < w) (hw0 : 0 < w0)
    (hne : w0 + g * Om - w ≠ 0) (hne1 : w0 - g * Om + w ≠ 0)
    (hne2 : w0 ^ 2 - (w - g * Om) ^ 2 ≠ 0) :
    1 / (w0 + g * Om - w) + 1 / (w0 - g * Om + w) = 2 * w0 / (w0 ^ 2 - (w - g * Om) ^ 2) := by
  field_simp
  ring

/-- For Cauchy dispersion, minus the vacuum wavelength times the derivative of the refractive index with respect to that wavelength equals 2b/x². -/
theorem cauchy_neg_wavelength_mul_deriv_index (a b x : ℝ) (ha : 0 < a) (hb : 0 < b) (hx : 0 < x) :
    (-x) * deriv (fun x ↦ a + b / x ^ 2) x = 2 * b / x ^ 2 := by
  have hder : HasDerivAt (fun x ↦ a + b / x ^ 2) _ x :=
    ((hasDerivAt_const _ b).fun_div ((hasDerivAt_id' _).fun_pow 2) (by positivity)).const_add a
  rw [hder.deriv]
  field_simp
  ring

end RefractiveIndexInTheFaradayEffect
